import Mathlib

/-!
# Tamm end state of a semi-infinite tight-binding chain

One electron moves on a semi-infinite chain of sites n = 0, 1, 2, … with one orthonormal orbital each. Neighbours are coupled by the matrix element −ts. The end site has on-site energy Us, all others zero. Amplitudes xⁿ, with x the ratio of successive amplitudes, solve the interior equations at energy z = −ts(x + 1/x). The band runs from −2ts to 2ts. For |Us| > ts there is one bound state, the Tamm end state, with ratio −ts/Us, energy E_b = Us + ts²/Us and end-site weight (probability on site 0) w = 1 − ts²/Us². For |x| < 1, the end-site Green function is g = −x/(ts + Us·x). The relative excess over the threshold is ep, with Us = ts(1 + ep). The theorems take ts, Us, ep and x real and positive; for Us > ts the level lies above the band.
-/

open Real

namespace TammEndStateOfASemi

/-- The energy Us − ts·x given by the end-site equation equals Us + ts²/Us at the amplitude ratio x = −ts/Us. -/
theorem end_state_energy_from_amplitude_ratio (ts Us : ℝ) (hts : 0 < ts) (hUs : 0 < Us) :
    Us - ts * ((-ts) / Us) = Us + ts ^ 2 / Us := by
  ring

/-- The energy E_b = Us + ts²/Us exceeds the upper band edge 2ts by (Us − ts)²/Us. -/
theorem end_state_energy_minus_upper_band_edge (ts Us : ℝ) (hts : 0 < ts) (hUs : 0 < Us) :
    Us + ts ^ 2 / Us - 2 * ts = (Us - ts) ^ 2 / Us := by
  field_simp
  ring

/-- At fixed ts, the derivative of E_b = Us + ts²/Us with respect to Us is 1 − ts²/Us², the expression for the end-site weight. -/
theorem energy_derivative_eq_end_site_weight (ts Us : ℝ) (hts : 0 < ts) (hUs : 0 < Us) :
    deriv (fun Us ↦ Us + ts ^ 2 / Us) Us = 1 - ts ^ 2 / Us ^ 2 := by
  have hder : HasDerivAt (fun Us ↦ Us + ts ^ 2 / Us) _ Us :=
    (hasDerivAt_id' _).fun_add ((hasDerivAt_const _ (ts ^ 2)).fun_div (hasDerivAt_id' _) (by positivity))
  rw [hder.deriv]
  ring

/-- At Us = ts(1 + ep), the distance (Us − ts)²/Us of the level from the band equals ts·ep²/(1 + ep). -/
theorem distance_from_band_in_terms_of_threshold_excess (ts ep : ℝ) (hts : 0 < ts) (hep : 0 < ep) :
    (ts * (1 + ep) - ts) ^ 2 / (ts * (1 + ep)) = ts * ep ^ 2 / (1 + ep) := by
  field_simp
  ring

/-- At Us = ts(1 + ep), the end-site weight 1 − ts²/Us² equals ep(2 + ep)/(1 + ep)². -/
theorem end_site_weight_in_terms_of_threshold_excess (ts ep : ℝ) (hts : 0 < ts) (hep : 0 < ep) :
    1 - ts ^ 2 / (ts * (1 + ep)) ^ 2 = ep * (2 + ep) / (1 + ep) ^ 2 := by
  field_simp
  ring

/-- For x > 0, the difference between z = −ts(x + 1/x) and E_b = Us + ts²/Us factorises as −(ts + Us·x)(Us + ts·x)/(Us·x). -/
theorem energy_difference_factorisation (ts Us x : ℝ) (hts : 0 < ts) (hUs : 0 < Us) (hx : 0 < x) :
    (-ts) * (x + 1 / x) - (Us + ts ^ 2 / Us) = (-(ts + Us * x)) * (Us + ts * x) / (Us * x) := by
  field_simp
  ring

/-- For x > 0, the product of z − E_b and the Green function expression −x/(ts + Us·x) equals 1 + ts·x/Us. -/
theorem energy_difference_times_green_function (ts Us x : ℝ) (hts : 0 < ts) (hUs : 0 < Us) (hx : 0 < x) :
    ((-ts) * (x + 1 / x) - (Us + ts ^ 2 / Us)) * ((-x) / (ts + Us * x)) = 1 + ts * x / Us := by
  field_simp
  ring

/-- The expression 1 + ts·x/Us, evaluated at the end-state ratio x = −ts/Us, equals 1 − ts²/Us², the expression for the end-site weight. -/
theorem residue_expression_eq_end_site_weight (ts Us : ℝ) (hts : 0 < ts) (hUs : 0 < Us) :
    1 + ts * ((-ts) / Us) / Us = 1 - ts ^ 2 / Us ^ 2 := by
  ring

end TammEndStateOfASemi
